import Mathlib

/-!
# Moiré fringe displacement of two grating marks with swapped periods

A template grating overlies a panel grating; the image is the product of their sinusoidal modulations, without diffraction. x is the camera coordinate across the lines; undisplaced gratings peak at x=0. ut and us are the template and panel displacements; ut−us is the overlay error. In mark A the template has period pt and the panel period ps; mark B swaps them. A mark's moiré phase is the template's phase minus the panel's, 2π[(x−ut)/pt − (x−us)/ps] in A. Its fringe position is the maximum where this phase vanishes. For a deformed panel, us is replaced either by constants ua under A and ub under B, or in both marks by b+g·x, the displacement of the panel point now at x, with offset b and slope g. The theorems take x, ut, us, pt and ps positive.
-/

open Real

namespace MoirFringeDisplacementOfTwoGrating

/-- For unequal periods, the moiré phase of mark A divided by 2π equals f·(x − X), with signed spatial frequency f = (ps − pt)/(pt·ps) and fringe position X = (ps·ut − pt·us)/(ps − pt). -/
theorem moire_phase_eq_frequency_mul_distance_from_fringe (x ut us pt ps : ℝ) (hx : 0 < x) (hut : 0 < ut) (hus : 0 < us) (hpt : 0 < pt)
    (hps : 0 < ps) (hne : ps - pt ≠ 0) :
    (x - ut) / pt - (x - us) / ps = (ps - pt) / (pt * ps) * (x - (ps * ut - pt * us) / (ps - pt)) := by
  field_simp
  ring

/-- For unequal periods, the fringe position of mark A minus that of mark B equals the overlay error ut − us times the signed gain (pt + ps)/(ps − pt). -/
theorem fringe_difference_eq_gain_mul_overlay_error (ut us pt ps : ℝ) (hut : 0 < ut) (hus : 0 < us) (hpt : 0 < pt) (hps : 0 < ps)
    (hne : ps - pt ≠ 0) (hne1 : pt - ps ≠ 0) :
    (ps * ut - pt * us) / (ps - pt) - (pt * ut - ps * us) / (pt - ps) = (ut - us) * (pt + ps) / (ps - pt) := by
  field_simp
  ring

/-- For unequal periods, the fringe positions of marks A and B add up to ut + us, the sum of the template and panel displacements. -/
theorem fringe_sum_eq_sum_of_displacements (ut us pt ps : ℝ) (hut : 0 < ut) (hus : 0 < us) (hpt : 0 < pt) (hps : 0 < ps)
    (hne : ps - pt ≠ 0) (hne1 : pt - ps ≠ 0) :
    (ps * ut - pt * us) / (ps - pt) + (pt * ut - ps * us) / (pt - ps) = ut + us := by
  field_simp
  ring

/-- For unequal periods and panel displacements ua under mark A and ub under mark B, the fringe position of A minus that of B equals the gain (pt + ps)/(ps − pt) times the template displacement relative to the weighted mean (pt·ua + ps·ub)/(pt + ps). -/
theorem fringe_difference_measures_weighted_panel_displacement (ut pt ps ua ub : ℝ) (hut : 0 < ut) (hpt : 0 < pt) (hps : 0 < ps) (hne : ps - pt ≠ 0)
    (hne1 : pt - ps ≠ 0) :
    (ps * ut - pt * ua) / (ps - pt) - (pt * ut - ps * ub) / (pt - ps) = (pt + ps) / (ps - pt) * (ut - (pt * ua + ps * ub) / (pt + ps)) := by
  field_simp
  ring

/-- For the linear panel displacement b + g·x, the moiré phases of marks A and B at the same x add up to −2π(1/pt + 1/ps) times the local overlay error ut − b − g·x. -/
theorem phase_sum_proportional_to_local_overlay_error (x ut pt ps b g : ℝ) (hx : 0 < x) (hut : 0 < ut) (hpt : 0 < pt) (hps : 0 < ps) :
    2 * π * ((x - ut) / pt - (x - b - g * x) / ps) + 2 * π * ((x - ut) / ps - (x - b - g * x) / pt) = (-2) * π * (1 / pt + 1 / ps) * (ut - b - g * x) := by
  ring

/-- For the linear panel displacement b + g·x, the derivative with respect to x of the sum of the two moiré phases equals 2π(1/pt + 1/ps)·g. -/
theorem phase_sum_derivative_proportional_to_panel_stretch (x ut pt ps b g : ℝ) (hx : 0 < x) (hut : 0 < ut) (hpt : 0 < pt) (hps : 0 < ps) :
    deriv (fun x ↦ 2 * π * ((x - ut) / pt - (x - b - g * x) / ps) + 2 * π * ((x - ut) / ps - (x - b - g * x) / pt)) x = 2 * π * (1 / pt + 1 / ps) * g := by
  have hder : HasDerivAt (fun x ↦ 2 * π * ((x - ut) / pt - (x - b - g * x) / ps) + 2 * π * ((x - ut) / ps - (x - b - g * x) / pt)) _ x :=
    (((((hasDerivAt_id' _).sub_const ut).div_const pt).fun_sub ((((hasDerivAt_id' _).sub_const b).fun_sub ((hasDerivAt_id' _).const_mul g)).div_const ps)).const_mul (2 * π)).fun_add (((((hasDerivAt_id' _).sub_const ut).div_const ps).fun_sub ((((hasDerivAt_id' _).sub_const b).fun_sub ((hasDerivAt_id' _).const_mul g)).div_const pt)).const_mul (2 * π))
  rw [hder.deriv]
  ring

end MoirFringeDisplacementOfTwoGrating
